import Mathlib

/-!
# Source-free vibration around a mass defect in a harmonic chain

An infinite chain of atoms of mass M is joined by equal nearest-neighbour springs K. The atom at site n = 0 has the mass M + ΔM instead. Considered is a motion without an incoming wave, at frequency ω, in which atom n has the amplitude zp^|n| relative to the defect atom.

ep is the relative mass change ΔM/M, and zp is the factor by which the amplitude changes from one atom to the next going away from the defect. Its value zp = −(1 + ep)/(1 − ep), the pole of the transmission amplitude, is a premise. The motion is bound to the defect if |zp| < 1, which for ep > −1 means a lighter atom, ep < 0.

The equation of motion of the other atoms gives Mω²/K = 2 − zp − 1/zp. The top of the band of the clean chain is ω_m = 2√(K/M).
-/

open Real

namespace SourceFreeVibrationAroundAMass

/-- With zp at the pole and Mω²/K = 2 − zp − 1/zp, the amplitudes zp^|n| also satisfy the equation of motion of the defect atom, (M + ΔM)ω²/K = 2 − 2 zp. -/
theorem defect_atom_equation_of_motion_at_pole (ep zp : ℝ) (hne : 1 - ep ≠ 0) (hne1 : zp ≠ 0) (ezp : zp = (-(1 + ep)) / (1 - ep)) :
    (1 + ep) * (2 - zp - 1 / zp) = 2 - 2 * zp := by
  subst ezp
  grind

/-- With zp at the pole, the squared frequency in units of the squared band top, ω²/ω_m² = (2 − zp − 1/zp)/4, equals 1/(1 − ep²). -/
theorem squared_frequency_ratio_at_pole (ep zp : ℝ) (hne : 1 - ep ≠ 0) (hne1 : zp ≠ 0) (hne2 : 1 - ep ^ 2 ≠ 0)
    (ezp : zp = (-(1 + ep)) / (1 - ep)) :
    (2 - zp - 1 / zp) / 4 = 1 / (1 - ep ^ 2) := by
  subst ezp
  grind

end SourceFreeVibrationAroundAMass
